import Mathlib

/-!
# A single 2p Slater function as the polarisation function of hydrogen

A hydrogen atom lies in a weak static field along z (atomic units). Its ground state is ψ₀ = exp(−r)/√π, and A = −∇²/2 − 1/r + 1/2 measures excitation energy. The deformation of ψ₀ is approximated by one normalised Slater function χ ∝ z·exp(−ζr). Here zt is the exponent ζ > 0, and GG is the mean excitation energy ⟨χ|A|χ⟩. Premises are Aχ = [(1 − ζ²)/2 + (2ζ − 1)/r]χ and ⟨χ|1/r|χ⟩ = ζ/2.

With t = (ζ − 1)/(ζ + 1), the rescaled function u = z·exp(−ζr)/(√π(1 − t)⁴) has dipole coupling ⟨u|z|ψ₀⟩ = 1 − t. The symbol uAu is ⟨u|A|u⟩, and atB is the polarisability in the basis {ψ₀, u}, given by 2⟨u|z|ψ₀⟩²/⟨u|A|u⟩. The integrals are taken as given; the theorems check the algebra.
-/

open Real

namespace ASinglePSlaterFunctionAs

/-- For ζ > 0, the expression (1 − ζ²)/2 + (2ζ − 1)ζ/2 for the mean excitation energy of the Slater function equals (ζ² − ζ + 1)/2. -/
theorem slater_mean_excitation_energy_closed_form (zt GG : ℝ) (hzt : 0 < zt) (eGG : GG = (zt ^ 2 - zt + 1) / 2) :
    (1 - zt ^ 2) / 2 + (2 * zt - 1) * zt / 2 = GG := by
  subst eGG
  ring

/-- For ζ > 0, the mean excitation energy (ζ² − ζ + 1)/2 equals 3/8 + (ζ − 1/2)²/2. -/
theorem slater_mean_excitation_energy_completed_square (zt GG : ℝ) (hzt : 0 < zt) (eGG : GG = (zt ^ 2 - zt + 1) / 2) :
    GG = 3 / 8 + (zt - 1 / 2) ^ 2 / 2 := by
  subst eGG
  ring

/-- Given ⟨u|A|u⟩ = (1 + 3t²)/(2(1 − t²)⁵) and nonzero denominators, the polarisability expression 2(1 − t)²/⟨u|A|u⟩ equals 4(1 − t)²(1 − t²)⁵/(1 + 3t²). -/
theorem single_slater_polarisability_in_terms_of_t (t atB uAu : ℝ) (hne : 1 + 3 * t ^ 2 ≠ 0) (hne1 : 2 * (1 - t ^ 2) ^ 5 ≠ 0)
    (hne2 : uAu ≠ 0) (eatB : atB = 4 * (1 - t) ^ 2 * (1 - t ^ 2) ^ 5 / (1 + 3 * t ^ 2))
    (euAu : uAu = (1 + 3 * t ^ 2) / (2 * (1 - t ^ 2) ^ 5)) :
    2 * (1 - t) ^ 2 / uAu = atB := by
  subst euAu eatB
  field_simp
  ring

end ASinglePSlaterFunctionAs
